import Mathlib

/-!
# Emf of a mixed-conducting oxide membrane between two oxygen pressures

An oxide membrane that conducts oxide ions, electrons and holes separates two gases with different oxygen pressures, at uniform temperature T and open circuit. The ionic conductivity is constant; the electron and hole conductivities vary with the oxygen pressure p as p^(−1/4) and p^(1/4).

The variable x is (p/p°)^(1/4), with p° the standard pressure. The constants a and b are the values of x at which the electron conductivity and the hole conductivity, respectively, equal the ionic conductivity. The emf is RT/F times the integral of 1/(x + a + x²/b) over x from one face to the other. The Schmalzried formula has 1/(x + a) − 1/(x + b) as its integrand instead. The distinct positive numbers r1 and r2 are defined by r1 + r2 = b and r1·r2 = a·b.
-/

open Real

namespace EmfOfAMixedConductingOxide

/-- The derivative of (r1 + r2)/(r2 − r1) · ln((x + r1)/(x + r2)) with respect to x is the integrand of the emf, with a and b expressed through r1 and r2. -/
theorem deriv_closed_form_eq_emf_integrand (x r1 r2 : ℝ) (hx : 0 < x) (hr1 : 0 < r1) (hr2 : 0 < r2) (hne : r2 - r1 ≠ 0) :
    deriv (fun x ↦ (r1 + r2) / (r2 - r1) * log ((x + r1) / (x + r2))) x = 1 / (x + r1 * r2 / (r1 + r2) + x ^ 2 / (r1 + r2)) := by
  have hder : HasDerivAt (fun x ↦ (r1 + r2) / (r2 - r1) * log ((x + r1) / (x + r2))) _ x :=
    ((((hasDerivAt_id' _).add_const r1).fun_div ((hasDerivAt_id' _).add_const r2) (by positivity)).log (by positivity)).const_mul ((r1 + r2) / (r2 - r1))
  rw [hder.deriv]
  field_simp
  ring

/-- The integrand of the Schmalzried formula equals the integrand of the emf multiplied by (1 − a/b) · (1 − a·x/((x + a)(x + b))). -/
theorem schmalzried_integrand_eq_factor_mul_emf_integrand (x a b : ℝ) (hx : 0 < x) (ha : 0 < a) (hb : 0 < b) :
    1 / (x + a) - 1 / (x + b) = (1 - a / b) * (1 - a * x / ((x + a) * (x + b))) / (x + a + x ^ 2 / b) := by
  field_simp
  ring

end EmfOfAMixedConductingOxide
